import Mathlib

/-!
# Pair adsorption of chlorine in atomic layer etching of GaN

Each etch cycle of a GaN surface consists of a Cl₂ dose and an ion step that removes chlorine. A site holds at most one chlorine atom. Cl₂ adsorbs on two adjacent empty sites, and the occupations of neighbouring sites are taken as uncorrelated. At constant pressure, the fraction of empty sites then falls at a rate equal to a constant times its square.

k is this rate constant times the dose time. u and uF are the fractions of empty sites before and after a dose. a is the fraction of sites that a dose leaves empty on an initially empty surface, so k = (1 − a)/a. b is the constant fraction of the chlorine that the ion step leaves behind. x is a fraction of occupied sites: just before the dose in the theorem with a, and just after a dose in the theorem with b.
-/

open Real

namespace PairAdsorptionOfChlorineInAtomic

/-- The fraction of empty sites after a dose, uF = u/(1 + ku), has the derivative −uF² with respect to k at fixed u. -/
theorem deriv_empty_fraction_eq_neg_sq (u k uF : ℝ) (hu : 0 < u) (hk : 0 < k) (euF : uF = u / (1 + k * u)) :
    deriv (fun k ↦ u / (1 + k * u)) k = -uF ^ 2 := by
  subst euF
  have hder : HasDerivAt (fun k ↦ u / (1 + k * u)) _ k :=
    (hasDerivAt_const _ u).fun_div (((hasDerivAt_id' _).mul_const u).const_add 1) (by positivity)
  rw [hder.deriv]
  field_simp
  ring

/-- The fraction of the empty sites that a dose leaves unfilled, 1/(1 + k(1 − x)) with k = (1 − a)/a, equals a/(1 − (1 − a)x) for a surface with starting coverage x. -/
theorem unfilled_fraction_from_empty_surface_value (a x : ℝ) (ha : 0 < a) (hx : 0 < x) (hne : 1 + (1 - a) / a * (1 - x) ≠ 0)
    (hne1 : 1 - (1 - a) * x ≠ 0) :
    1 / (1 + (1 - a) / a * (1 - x)) = a / (1 - (1 - a) * x) := by
  grind

/-- The coverage after the next dose, as a function of the coverage x after the previous one, has the derivative b/(1 + k(1 − bx))². -/
theorem deriv_coverage_after_one_cycle (b x k : ℝ) (hb : 0 < b) (hx : 0 < x) (hk : 0 < k) (hne : 1 + k * (1 - b * x) ≠ 0)
    (hne1 : (1 + k * (1 - b * x)) ^ 2 ≠ 0) :
    deriv (fun x ↦ 1 - (1 - b * x) / (1 + k * (1 - b * x))) x = b / (1 + k * (1 - b * x)) ^ 2 := by
  have hder : HasDerivAt (fun x ↦ 1 - (1 - b * x) / (1 + k * (1 - b * x))) _ x :=
    ((((hasDerivAt_id' _).const_mul b).const_sub 1).fun_div (((((hasDerivAt_id' _).const_mul b).const_sub 1).const_mul k).const_add 1) hne).const_sub 1
  rw [hder.deriv]
  ring

end PairAdsorptionOfChlorineInAtomic
